import Mathlib

/-!
# Effect of a shared thermometer error on the desorption energies of an InAs(001) model

In a solid-on-solid model of InAs(001), a top atom with n lateral neighbours desorbs at the rate ν·exp(−(E₀ + nE₁)/kT). The equilibrium deposition rate equals the desorption rate from a kink (n = 2), with energy E_K = E₀ + 2E₁. The data are the equilibrium rates F₁ at temperature T₁ and F₂ at T₂, and the desorption rate r₀ of an isolated atom at T₂.

The symbols are ta = kT₁, tb = kT₂, LF = ln(F₂/F₁) and LR = ln(r₀/F₂), all positive, with ta ≠ tb. The formulas E_K = LF/(1/ta − 1/tb) and E₀ = E_K − LR·tb, where LR·tb = 2E₁, are taken as premises. Raising both recorded temperatures by δ at fixed measured rates adds d = kδ to ta and tb. Derivatives are taken with respect to d at d = 0.
-/

open Real

namespace EffectOfASharedThermometerError

/-- The derivative of the inferred kink energy E_K with respect to the common offset d, at d = 0, is E_K·(1/ta + 1/tb), with E_K written as LF·ta·tb/(tb − ta). -/
theorem kink_energy_deriv_common_temperature_offset (ta tb LF : ℝ) (hta : 0 < ta) (htb : 0 < tb) (hLF : 0 < LF)
    (hne : 1 / (ta + 0) - 1 / (tb + 0) ≠ 0) (hne1 : ta + 0 ≠ 0) (hne2 : tb + 0 ≠ 0)
    (hne3 : tb - ta ≠ 0) :
    deriv (fun d ↦ LF / (1 / (ta + d) - 1 / (tb + d))) 0 = LF * ta * tb / (tb - ta) * (1 / ta + 1 / tb) := by
  have hder : HasDerivAt (fun d ↦ LF / (1 / (ta + d) - 1 / (tb + d))) _ 0 :=
    (hasDerivAt_const _ LF).fun_div (((hasDerivAt_const _ 1).fun_div ((hasDerivAt_id' _).const_add ta) (by positivity)).fun_sub ((hasDerivAt_const _ 1).fun_div ((hasDerivAt_id' _).const_add tb) (by positivity))) (by positivity)
  rw [hder.deriv]
  grind

/-- The derivative of the inferred desorption energy E₀ of an isolated atom with respect to the common offset d, at d = 0, is E_K·(1/ta + 1/tb) − LR, with E_K written as LF·ta·tb/(tb − ta). -/
theorem isolated_atom_energy_deriv_common_temperature_offset (ta tb LF LR : ℝ) (hta : 0 < ta) (htb : 0 < tb) (hLF : 0 < LF) (hLR : 0 < LR)
    (hne : 1 / (ta + 0) - 1 / (tb + 0) ≠ 0) (hne1 : ta + 0 ≠ 0) (hne2 : tb + 0 ≠ 0)
    (hne3 : tb - ta ≠ 0) :
    deriv (fun d ↦ LF / (1 / (ta + d) - 1 / (tb + d)) - LR * (tb + d)) 0 = LF * ta * tb / (tb - ta) * (1 / ta + 1 / tb) - LR := by
  have hder : HasDerivAt (fun d ↦ LF / (1 / (ta + d) - 1 / (tb + d)) - LR * (tb + d)) _ 0 :=
    ((hasDerivAt_const _ LF).fun_div (((hasDerivAt_const _ 1).fun_div ((hasDerivAt_id' _).const_add ta) (by positivity)).fun_sub ((hasDerivAt_const _ 1).fun_div ((hasDerivAt_id' _).const_add tb) (by positivity))) (by positivity)).fun_sub (((hasDerivAt_id' _).const_add tb).const_mul LR)
  rw [hder.deriv]
  grind

end EffectOfASharedThermometerError
